import Mathlib

/-!
# Electron mass and fine-structure constant from the bound-electron g factor

A hydrogen-like ion of charge ks·e in a magnetic field has electron g factor gs and Larmor-to-cyclotron frequency ratio Gs (ħ=c=1). Ms is the neutral atom's mass plus the energy needed to remove ks electrons. For electron mass m, the ion mass is M = Ms−ks·m, and m = gs·M/(2·ks·Gs); msol is the solution for m.

With nuclear charge number z, fine-structure constant al, x = z·al and gz = √(1−x²), the point-nucleus ground-state g factor is modelled as the Dirac value plus the Schwinger term, (2/3)(1+2·gz)+al/π. Its derivative with respect to al at fixed z is s1, whose expression is a premise.

Rb is the electron mass times the rms nuclear radius. For small x and x²·ln(1/(2x·Rb)) ≪ 1, nuclear size adds (2/3)x²(2x·Rb)² to the g factor. For small x with binding dominating the Schwinger term, al·|s1| ≈ 4x²/3.
-/

open Real

namespace ElectronMassAndFineStructureConstant

/-- The electron mass msol = Ms/(ks·(1 + 2·Gs/gs)) satisfies the frequency-ratio relation m = gs·M/(2·ks·Gs) with ion mass M = Ms − ks·m. -/
theorem electron_mass_solves_frequency_ratio_relation (Gs gs ks Ms msol : ℝ) (hGs : 0 < Gs) (hgs : 0 < gs) (hks : 0 < ks) (hMs : 0 < Ms)
    (emsol : msol = Ms / (ks * (1 + 2 * Gs / gs))) :
    gs * (Ms - ks * msol) / (2 * ks * Gs) = msol := by
  subst emsol
  field_simp
  ring

/-- At fixed Ms, ks and Gs, the logarithmic derivative of the inferred electron mass with respect to the g factor is 1/(1 + gs/(2·Gs)). -/
theorem relative_sensitivity_of_electron_mass_to_g_factor (Gs gs ks Ms msol : ℝ) (hGs : 0 < Gs) (hgs : 0 < gs) (hks : 0 < ks) (hMs : 0 < Ms)
    (emsol : msol = Ms / (ks * (1 + 2 * Gs / gs))) :
    gs * deriv (fun gs ↦ Ms / (ks * (1 + 2 * Gs / gs))) gs / msol = 1 / (1 + gs / (2 * Gs)) := by
  subst emsol
  have hder : HasDerivAt (fun gs ↦ Ms / (ks * (1 + 2 * Gs / gs))) _ gs :=
    (hasDerivAt_const _ Ms).fun_div ((((hasDerivAt_const _ (2 * Gs)).fun_div (hasDerivAt_id' _) (by positivity)).const_add 1).const_mul ks) (by positivity)
  rw [hder.deriv]
  field_simp
  ring

/-- The ground-state slope s1 = 1/π − 4z²·al/(3·gz) can be written as (1 − z²/(gz·Z₀²))/π, where Z₀² = 3/(4π·al). -/
theorem ground_state_g_slope_in_terms_of_charge_scale (z al gz s1 : ℝ) (hz : 0 < z) (hal : 0 < al) (hne : 3 * gz ≠ 0)
    (hne1 : gz * 3 / (4 * π * al) ≠ 0) (egz : gz = √(1 - (z * al) ^ 2))
    (es1 : s1 = 1 / π - 4 * z ^ 2 * al / (3 * gz)) :
    s1 = (1 - z ^ 2 / (gz * 3 / (4 * π * al))) / π := by
  subst es1 egz
  field_simp

/-- Rb times the derivative of the size shift (2/3)x²(2x·Rb)² with respect to Rb, divided by 4x²/3, the small-x binding approximation to al·|s1|, equals 4x²·Rb². -/
theorem radius_error_prefactor_for_small_x_and_dominant_binding (x Rb : ℝ) (hx : 0 < x) (hRb : 0 < Rb) :
    Rb * deriv (fun Rb ↦ 2 / 3 * x ^ 2 * (2 * x * Rb) ^ 2) Rb / (4 * x ^ 2 / 3) = 4 * x ^ 2 * Rb ^ 2 := by
  have hder : HasDerivAt (fun Rb ↦ 2 / 3 * x ^ 2 * (2 * x * Rb) ^ 2) _ Rb :=
    (((hasDerivAt_id' _).const_mul (2 * x)).fun_pow 2).const_mul (2 / 3 * x ^ 2)
  rw [hder.deriv]
  field_simp
  ring

end ElectronMassAndFineStructureConstant
